import Mathlib

/-!
# The charge-transfer dipole of a molecule in terms of bond charges

A molecule's electron density is partitioned among atoms with fixed nuclei. The atomic charges q1, …, q5 (nuclear charge minus assigned electrons) give the charge-transfer part of the dipole moment, Σ qi·(Xi − s). All positions and dipoles are single Cartesian components: X1, …, X5 locate the nuclei, s the origin, and b1, …, b4 points shared by two bonded atoms, such as bond critical points. Bond charges satisfy q(A|B) = −q(B|A) and, summed over the neighbours B of A, give A's charge. Atom A's bond contribution to the dipole is Σ q(A|B)·(XA − b), with b the point of each bond. In a three-membered ring, g is the free bond charge q(3|1). For an ion, Qs is the net charge and l1, l2, l3 are the atoms' shares of it, summing to 1. The theorems are algebra and calculus identities for specific small molecular graphs.
-/

open Real

namespace TheChargeTransferDipoleOfA

/-- For a neutral five-atom molecule with bonds 1–2, 3–2, 4–2, 5–4 and bond points b1, b2, b3, b4 respectively, the charge-transfer dipole about any origin s equals the sum of the atoms' bond contributions, which do not contain s. The bond charges are q(1|2) = q1, q(3|2) = q3, q(4|2) = q4 + q5 and q(5|4) = q5. -/
theorem neutral_five_atom_tree_dipole_eq_origin_free_bond_terms (s q1 q2 q3 q4 X1 X2 X3 X4 X5 b1 b2 b3 b4 q5 : ℝ) (eq5 : q5 = -(q1 + q2 + q3 + q4)) :
    q1 * (X1 - s) + q2 * (X2 - s) + q3 * (X3 - s) + q4 * (X4 - s) + q5 * (X5 - s) = q1 * (X1 - b1) - q1 * (X2 - b1) + q3 * (X3 - b2) - q3 * (X2 - b2) + (q4 + q5) * (X4 - b3) - (q4 + q5) * (X2 - b3) + q5 * (X5 - b4) - q5 * (X4 - b4) := by
  subst eq5
  ring

/-- In a neutral three-membered ring with atomic charges q1, q2, −(q1 + q2), take the bond charges q(1|2) = q1 + g, q(2|3) = q1 + q2 + g and q(3|1) = g. For every g and every origin s, the sum of q(A|B)·(XA − XB) over the three bonds equals the charge-transfer dipole. -/
theorem neutral_three_ring_bond_sum_eq_dipole_for_any_ring_charge (s g q1 q2 X1 X2 X3 : ℝ) :
    (q1 + g) * (X1 - X2) + (q1 + q2 + g) * (X2 - X3) + g * (X3 - X1) = q1 * (X1 - s) + q2 * (X2 - s) - (q1 + q2) * (X3 - s) := by
  ring

/-- In the three-membered ring, with b1 the point of bond 1–2 and b3 that of bond 3–1, the derivative of atom 1's bond contribution with respect to the free bond charge g is b3 − b1. -/
theorem ring_atom_contribution_deriv_eq_bond_point_difference (g q1 X1 b1 b3 : ℝ) :
    deriv (fun g ↦ (q1 + g) * (X1 - b1) - g * (X1 - b3)) g = b3 - b1 := by
  have hder : HasDerivAt (fun g ↦ (q1 + g) * (X1 - b1) - g * (X1 - b3)) _ g :=
    (((hasDerivAt_id' _).const_add q1).mul_const (X1 - b1)).fun_sub ((hasDerivAt_id' _).mul_const (X1 - b3))
  rw [hder.deriv]
  ring

/-- For a chain 1–2–3 with net charge Qs, the charge-transfer dipole about s equals the dipole of Qs placed at l1·X1 + l2·X2 + l3·X3 plus two bond terms that do not contain s. These are the reduced charges q1 − l1·Qs and q3 − l3·Qs of the terminal atoms times X1 − X2 and X3 − X2 respectively. -/
theorem three_atom_ion_dipole_eq_net_charge_term_add_bond_terms (s q1 q2 q3 X1 X2 X3 l1 l2 Qs l3 : ℝ) (eQs : Qs = q1 + q2 + q3) (el3 : l3 = 1 - l1 - l2) :
    q1 * (X1 - s) + q2 * (X2 - s) + q3 * (X3 - s) = Qs * (l1 * X1 + l2 * X2 + l3 * X3 - s) + (q1 - l1 * Qs) * (X1 - X2) + (q3 - l3 * Qs) * (X3 - X2) := by
  subst el3 eQs
  ring

end TheChargeTransferDipoleOfA
